import Mathlib

/-!
# Slope of the dichroic ratio in attenuated total reflection

A plane wave in a lossless prism of refractive index n₁ is reflected at a flat interface with a weakly absorbing liquid of real index n₂. The angle of incidence θ, measured from the normal, exceeds the critical angle. Both media are homogeneous, isotropic and nonmagnetic. The absorbance is A = −ln R, where R is the reflectance, and the dichroic ratio D = A∥/A⊥ compares p and s polarisation. To first order in the absorption, the Fresnel equations give

D = (2·xx − ee)/((1 + ee)·xx − ee),

where xx = sin²θ and ee = (n₂/n₁)², the squared relative index. This expression is taken as given. The theorems differentiate it with respect to xx at fixed ee. The value xx = 1/2 corresponds to θ = 45°.
-/

open Real

namespace SlopeOfTheDichroicRatioIn

/-- For positive xx and ee and a nonzero denominator, the derivative of the weak-absorption dichroic ratio with respect to xx = sin²θ is −ee·(1 − ee)/((1 + ee)·xx − ee)². -/
theorem dichroic_ratio_deriv_wrt_sin_sq (xx ee : ℝ) (hxx : 0 < xx) (hee : 0 < ee) (hne : (1 + ee) * xx - ee ≠ 0)
    (hne1 : ((1 + ee) * xx - ee) ^ 2 ≠ 0) :
    deriv (fun xx ↦ (2 * xx - ee) / ((1 + ee) * xx - ee)) xx = (-ee) * (1 - ee) / ((1 + ee) * xx - ee) ^ 2 := by
  have hder : HasDerivAt (fun xx ↦ (2 * xx - ee) / ((1 + ee) * xx - ee)) _ xx :=
    (((hasDerivAt_id' _).const_mul 2).sub_const ee).fun_div (((hasDerivAt_id' _).const_mul (1 + ee)).sub_const ee) hne
  rw [hder.deriv]
  ring

/-- At 45° incidence (xx = 1/2), for positive ee ≠ 1, the derivative of the weak-absorption dichroic ratio with respect to xx = sin²θ is −4·ee/(1 − ee). -/
theorem dichroic_ratio_deriv_wrt_sin_sq_at_45_degrees (ee : ℝ) (hee : 0 < ee) (hne : (1 + ee) * (1 / 2) - ee ≠ 0) (hne1 : 1 - ee ≠ 0) :
    deriv (fun xx ↦ (2 * xx - ee) / ((1 + ee) * xx - ee)) (1 / 2) = (-4) * ee / (1 - ee) := by
  have hder : HasDerivAt (fun xx ↦ (2 * xx - ee) / ((1 + ee) * xx - ee)) _ (1 / 2) :=
    (((hasDerivAt_id' _).const_mul 2).sub_const ee).fun_div (((hasDerivAt_id' _).const_mul (1 + ee)).sub_const ee) (by positivity)
  rw [hder.deriv]
  grind

end SlopeOfTheDichroicRatioIn
